import Mathlib

/-!
# Hydrogen Atoms Reacting on H-Covered Silicon: Eley–Rideal and Dual-Site Rate Laws

Gas-phase hydrogen atoms B at pressure pB react with hydrogen A bound to Si(100), forming H₂. In the Eley–Rideal law B reacts on impact; in the dual-site law it first binds to sites of its own, one per A site. The fractional coverages are thA and thB, and k·thA·thB is the reaction rate per A site. With B in adsorption equilibrium, KB is its equilibrium constant and r2 the rate. In the steady-state model, z·pB is the rate of arrivals per site, every atom striking an empty B site is captured, those striking filled sites rebound, and kd is the rate constant for escape to the gas. For the temperature dependence, b = 1/(RT), En is the activation energy of the surface reaction, Hb the adsorption enthalpy of B (negative when heat is released), and k0 and K0 are the constant prefactors of k and KB.
-/

open Real

namespace HydrogenAtomsReactingOnHCovered

/-- At fixed coverage of A, the derivative of the equilibrium dual-site rate with respect to the pressure of B is k·thA·KB/(1 + KB·pB)². -/
theorem dual_site_rate_pressure_slope (pB k thA KB : ℝ) (hpB : 0 < pB) (hk : 0 < k) (hthA : 0 < thA) (hKB : 0 < KB) :
    deriv (fun pB ↦ k * thA * KB * pB / (1 + KB * pB)) pB = k * thA * KB / (1 + KB * pB) ^ 2 := by
  have hder : HasDerivAt (fun pB ↦ k * thA * KB * pB / (1 + KB * pB)) _ pB :=
    ((hasDerivAt_id' _).const_mul (k * thA * KB)).fun_div (((hasDerivAt_id' _).const_mul KB).const_add 1) (by positivity)
  rw [hder.deriv]
  ring

/-- The Eley–Rideal rate with rate constant k·KB, divided by the equilibrium dual-site rate, equals 1 + KB·pB. -/
theorem eley_rideal_to_dual_site_rate_ratio (pB k thA KB r2 : ℝ) (hpB : 0 < pB) (hk : 0 < k) (hthA : 0 < thA) (hKB : 0 < KB)
    (er2 : r2 = k * thA * KB * pB / (1 + KB * pB)) :
    k * KB * pB * thA / r2 = 1 + KB * pB := by
  subst er2
  field_simp

/-- If k and KB depend exponentially on 1/(RT) with constant prefactors and energies, the negative derivative of ln(k·KB) with respect to 1/(RT) is the activation energy of the surface reaction plus the adsorption enthalpy of B. -/
theorem apparent_activation_energy_eq_sum (b k0 K0 En Hb : ℝ) (hb : 0 < b) (hk0 : 0 < k0) (hK0 : 0 < K0) :
    -deriv (fun b ↦ log (k0 * exp ((-En) * b) * K0 * exp ((-Hb) * b))) b = En + Hb := by
  have hder : HasDerivAt (fun b ↦ log (k0 * exp ((-En) * b) * K0 * exp ((-Hb) * b))) _ b :=
    (((((hasDerivAt_id' _).const_mul (-En)).exp.const_mul k0).mul_const K0).fun_mul ((hasDerivAt_id' _).const_mul (-Hb)).exp).log (by positivity)
  rw [hder.deriv]
  field_simp
  ring

/-- The coverage thB = z·pB/(z·pB + kd + k·thA) makes the capture rate of B equal to the sum of its escape and reaction rates. -/
theorem steady_state_coverage_satisfies_balance (z pB kd k thA thB : ℝ) (hz : 0 < z) (hpB : 0 < pB) (hkd : 0 < kd) (hk : 0 < k)
    (hthA : 0 < thA) (ethB : thB = z * pB / (z * pB + kd + k * thA)) :
    z * pB * (1 - thB) = kd * thB + k * thA * thB := by
  subst ethB
  field_simp
  ring

/-- With the steady-state coverage of B, the reaction rate equals the dual-site expression with KB = z/kd and the additional term k·thA/kd in the denominator. -/
theorem steady_state_rate_in_langmuir_form (z pB kd k thA thB : ℝ) (hz : 0 < z) (hpB : 0 < pB) (hkd : 0 < kd) (hk : 0 < k)
    (hthA : 0 < thA) (ethB : thB = z * pB / (z * pB + kd + k * thA)) :
    k * thA * thB = k * thA * (z / kd) * pB / (1 + z / kd * pB + k * thA / kd) := by
  subst ethB
  field_simp
  ring

end HydrogenAtomsReactingOnHCovered
